import Mathlib

/-!
# Total pressure and two-point slopes in nitrous oxide decomposition

N₂O decomposes as N₂O → N₂ + ½ O₂ in an ideal gas at constant volume and temperature. The reaction is first order, and only N₂O is present at the start. Its initial pressure is a, t is the time, and w is the rate constant, so that the partial pressure of N₂O is a·exp(−wt).

The total pressure is read at three equally spaced times. Its true rise is bb from the first to the second time and dd from the second to the third. Each reading is wrong by +s or −s, independently and with equal probability. The two-point slope of a run is the first rise divided by the second, both as read; without errors it is bb/dd. The mean of this slope over the eight sign patterns of the three errors is avg8.
-/

open Real

namespace TotalPressureAndTwoPointSlopes

/-- The partial pressure of the remaining N₂O plus 3/2 of the N₂O pressure lost equals 3a/2 − (a/2)·exp(−wt). -/
theorem total_pressure_eq_final_sub_exponential (a t w : ℝ) (ha : 0 < a) (ht : 0 < t) (hw : 0 < w) :
    a * exp ((-w) * t) + 3 / 2 * (a - a * exp ((-w) * t)) = 3 * a / 2 - a / 2 * exp ((-w) * t) := by
  ring

/-- For dd ≠ 2s, the mean two-point slope over the eight sign patterns is the true slope bb/dd plus s²(2bb + dd)/(dd(dd² − 4s²)). -/
theorem mean_two_point_slope_eq_true_slope_add_error_term (s bb dd avg8 : ℝ) (hs : 0 < s) (hbb : 0 < bb) (hdd : 0 < dd) (hne : dd + s - s ≠ 0)
    (hne1 : dd - s - s ≠ 0) (hne2 : dd - s + s ≠ 0) (hne3 : dd * (dd ^ 2 - 4 * s ^ 2) ≠ 0)
    (eavg8 : avg8 = ((bb + s - s) / (dd + s - s) + (bb + s - s) / (dd - s - s) + (bb - s - s) / (dd + s + s) + (bb - s - s) / (dd - s + s) + (bb + s + s) / (dd + s - s) + (bb + s + s) / (dd - s - s) + (bb - s + s) / (dd + s + s) + (bb - s + s) / (dd - s + s)) / 8) :
    avg8 = bb / dd + s ^ 2 * (2 * bb + dd) / (dd * (dd ^ 2 - 4 * s ^ 2)) := by
  subst eavg8
  grind

/-- For dd ≠ 2s, the true first rise divided by the second rise as read, averaged over the four sign patterns of the two errors in the second rise, is bb/dd plus 2s²bb/(dd(dd² − 4s²)). -/
theorem mean_slope_with_errors_only_in_second_rise (s bb dd : ℝ) (hs : 0 < s) (hbb : 0 < bb) (hdd : 0 < dd) (hne : dd - 2 * s ≠ 0)
    (hne1 : dd * (dd ^ 2 - 4 * s ^ 2) ≠ 0) :
    bb / 4 * (2 / dd + 1 / (dd - 2 * s) + 1 / (dd + 2 * s)) = bb / dd + s ^ 2 * 2 * bb / (dd * (dd ^ 2 - 4 * s ^ 2)) := by
  grind

end TotalPressureAndTwoPointSlopes
